import Mathlib

/-!
# Branching of light absorbed by a two-level atom: coherent re-emission, redistribution and quenching

A two-level atom with a sharp lower level scatters weak monochromatic light in the steady state. Relaxation is memoryless and collisions are instantaneous. Gs is the spontaneous emission rate Γ, Qs the collisional quenching rate Q, and gs the elastic dephasing rate γ, defined so that elastic collisions damp the coherence at γ/2. All three are positive. Ks = Γ + Q is the decay rate of the upper population, and Gts = Γ + Q + γ is the full width at half maximum of the Lorentzian absorption profile in angular frequency.

The theorems are algebraic identities between expressions taken from the Lindblad equation to lowest order in the field. Per absorbed photon, coherent re-emission (at the incident frequency) has probability Gs/Gts, re-emission redistributed over the line has probability (Gs/Ks)(gs/Gts), and quenching has probability Qs/Ks. The photon yield is Gs/Ks.
-/

open Real

namespace BranchingOfLightAbsorbedByA

/-- The photon yield minus the probability of coherent re-emission, Γ(1/Ks − 1/Gts), equals the probability of redistributed re-emission in its product form (Γ/Ks)(γ/Gts). -/
theorem yield_minus_coherent_eq_redistributed (Gs Qs gs Gts Ks : ℝ) (hGs : 0 < Gs) (hQs : 0 < Qs) (hgs : 0 < gs)
    (eGts : Gts = Gs + Qs + gs) (eKs : Ks = Gs + Qs) :
    Gs * (1 / Ks - 1 / Gts) = Gs / Ks * (gs / Gts) := by
  subst eKs eGts
  field_simp
  ring

/-- The probabilities of coherent re-emission, redistributed re-emission and quenching add up to one. -/
theorem branching_probabilities_sum_to_one (Gs Qs gs Gts Ks : ℝ) (hGs : 0 < Gs) (hQs : 0 < Qs) (hgs : 0 < gs)
    (eGts : Gts = Gs + Qs + gs) (eKs : Ks = Gs + Qs) :
    Gs / Gts + Gs / Ks * (gs / Gts) + Qs / Ks = 1 := by
  subst eKs eGts
  field_simp

/-- With r = γ/(Γ + Q), the ratio of the redistributed to the coherent area in the spectrum, the elastic dephasing rate γ equals r·Gts/(1 + r), where Gts is the full line width. -/
theorem dephasing_rate_from_area_ratio_and_width (Gs Qs gs Gts Ks : ℝ) (hGs : 0 < Gs) (hQs : 0 < Qs) (hgs : 0 < gs)
    (eGts : Gts = Gs + Qs + gs) (eKs : Ks = Gs + Qs) :
    gs / Ks * Gts / (1 + gs / Ks) = gs := by
  subst eKs eGts
  field_simp

/-- The photon yield Γ/Ks times 1 − p, where p = Ks/Gts is the coherent fraction of the emitted photons, equals the probability of redistributed re-emission. -/
theorem yield_times_noncoherent_fraction_eq_redistributed (Gs Qs gs Gts Ks : ℝ) (hGs : 0 < Gs) (hQs : 0 < Qs) (hgs : 0 < gs)
    (eGts : Gts = Gs + Qs + gs) (eKs : Ks = Gs + Qs) :
    Gs / Ks * (1 - Ks / Gts) = Gs / Ks * (gs / Gts) := by
  subst eKs eGts
  field_simp
  ring

end BranchingOfLightAbsorbedByA
